import Mathlib

/-!
# Coupling sensitivity of the Bethe wave numbers for three bosons on a ring

Three identical bosons of mass m, modelling caesium atoms in a tube, move on a ring of circumference L with a repulsive contact interaction of strength g. Put c = mg/ħ². The dimensionless coupling λ = cL is called ls in the theorems. For the Bethe labels (−n, 0, n), the wave numbers are (−q, 0, q)/L and the energy is ħ²q²/(mL²). The Bethe equations reduce to q + Θ(u) = 2πn, where u = q/λ and Θ(u) = 2 arctan u + 2 arctan 2u is the scattering phase. Tp denotes 2/(1 + u²) + 4/(1 + 4u²), the derivative dΘ/du. Differentiating the reduced Bethe equation gives the sensitivity s = d ln q/d ln λ = Tp/(λ + Tp), which is taken as given here. The product q²s determines how the energy changes with the coupling at fixed L.
-/

open Real

namespace CouplingSensitivityOfTheBetheWave

/-- For u > 0, the derivative of the scattering phase Θ(u) = 2 arctan u + 2 arctan 2u with respect to u is Tp = 2/(1 + u²) + 4/(1 + 4u²). -/
theorem scattering_phase_derivative (u Tp : ℝ) (hu : 0 < u) (eTp : Tp = 2 / (1 + u ^ 2) + 4 / (1 + 4 * u ^ 2)) :
    deriv (fun u ↦ 2 * arctan u + 2 * arctan (2 * u)) u = Tp := by
  subst eTp
  have hder : HasDerivAt (fun u ↦ 2 * arctan u + 2 * arctan (2 * u)) _ u :=
    ((hasDerivAt_id' _).arctan.const_mul 2).fun_add (((hasDerivAt_id' _).const_mul 2).arctan.const_mul 2)
  rw [hder.deriv]
  ring

/-- For u > 0 and λ > 0, the product q²s = (λu)² Tp/(λ + Tp) equals λ²/(1/u² + λ/(u² Tp)). -/
theorem q_squared_times_sensitivity_reciprocal_form (u ls Tp : ℝ) (hu : 0 < u) (hls : 0 < ls)
    (eTp : Tp = 2 / (1 + u ^ 2) + 4 / (1 + 4 * u ^ 2)) :
    (ls * u) ^ 2 * Tp / (ls + Tp) = ls ^ 2 / (1 / u ^ 2 + ls / (u ^ 2 * Tp)) := by
  subst eTp
  field_simp
  ring

end CouplingSensitivityOfTheBetheWave
